import Mathlib

/-!
# Preferential sputtering of a binary alloy: surface balances for a mixed layer and for diffusion

Ions sputter an initially uniform A–B alloy of constant atomic density N, without implantation or redeposition. f is the fluence, g the bulk atomic fraction of A.

Mixed layer: a surface layer of thickness w has uniform A fraction cf. The yields per ion are a·cf for A and b·(1−cf) for B. With ms = (1−g)·a+g·b, the limiting fraction is ci = g·b/ms and the decay fluence is f0 = N·w/ms.

Diffusion: the A fraction c varies with depth x below the receding surface. The total yield Y is constant; the A yield is ps·Y·c at x=0. Per unit fluence, uu = Y/N is the recession and kd the interdiffusion coefficient. s is the Laplace variable conjugate to fluence. The transform of g−c is th·exp(−q·x), with surface value th and inverse decay length q.
-/

open Real

namespace PreferentialSputteringOfABinaryAlloy

/-- For the layer composition cf = ci + (g − ci)·exp(−f/f0), the derivative with respect to fluence, multiplied by f0·ms, equals g times the total yield minus the yield of A. -/
theorem exponential_transient_satisfies_mixed_layer_balance (f f0 a b g ms ci cf : ℝ) (hf : 0 < f) (hf0 : 0 < f0) (ha : 0 < a) (hb : 0 < b)
    (hg : 0 < g) (hne : ms ≠ 0) (hne1 : (1 - g) * a + g * b ≠ 0)
    (ems : ms = (1 - g) * a + g * b) (eci : ci = g * b / ms)
    (ecf : cf = ci + (g - ci) * exp ((-f) / f0)) :
    f0 * ms * deriv (fun f ↦ g * b / ((1 - g) * a + g * b) + (g - g * b / ((1 - g) * a + g * b)) * exp ((-f) / f0)) f = (-a) * cf + g * (a * cf + b * (1 - cf)) := by
  subst ecf eci ems
  have hder : HasDerivAt (fun f ↦ g * b / ((1 - g) * a + g * b) + (g - g * b / ((1 - g) * a + g * b)) * exp ((-f) / f0)) _ f :=
    (((hasDerivAt_id' _).fun_neg.div_const f0).exp.const_mul (g - g * b / ((1 - g) * a + g * b))).const_add (g * b / ((1 - g) * a + g * b))
  rw [hder.deriv]
  field_simp
  ring

/-- With q = (uu + √(uu² + 4·kd·s))/(2·kd), the amplitude th = uu·(ps − 1)·g/(s·(kd·q + uu·(ps − 1))) satisfies kd·q·th = uu·(ps − 1)·(g/s − th). This equation is the Laplace-transformed condition that the flux of A arriving at the surface equals the flux of A emitted. -/
theorem laplace_amplitude_satisfies_surface_condition (g s uu kd ps q th : ℝ) (hg : 0 < g) (hs : 0 < s) (huu : 0 < uu) (hkd : 0 < kd)
    (hps : 0 < ps) (hne : s * (kd * q + uu * (ps - 1)) ≠ 0)
    (eq : q = (uu + √(uu ^ 2 + 4 * kd * s)) / (2 * kd))
    (eth : th = uu * (ps - 1) * g / (s * (kd * q + uu * (ps - 1)))) :
    kd * q * th = uu * (ps - 1) * (g / s - th) := by
  subst eth eq
  grind

end PreferentialSputteringOfABinaryAlloy
